import Mathlib

/-!
# Interface recombination at a CdS heterojunction: bias, doping and temperature relations

At a junction of n-type CdS and a p-type absorber, carriers recombine through interface traps. Doping is uniform and nondegenerate; the unpinned interface is treated in the depletion approximation. Holes limit the recombination, except in the capture balance. At open circuit, recombination equals a constant photocurrent density J_L.

u = qV/k_BT is the reduced forward voltage and m the ideality factor. a and b are the acceptor density of the absorber and the donor density of CdS, k = ε_p/ε_n is the absorber-to-CdS permittivity ratio, and q1 = qS_p/J_L, with S_p the hole capture velocity. In the capture balance, g = ε_p a/(ε_n b), and both carriers have equal capture velocities.

For the pinned interface, t = k_BT, e0 is the equilibrium hole barrier, and k instead denotes the constant qS_pN_v/(J_L t^(3/2)), with N_v the absorber's effective valence-band density of states.
-/

open Real

namespace InterfaceRecombinationAtACdsHeterojunction

/-- At zero bias, the derivative with respect to u of the recombination current divided by its saturation prefactor J₀ is 1, for every positive ideality factor m. -/
theorem reduced_current_slope_at_zero_bias (m : ℝ) (hm : 0 < m) :
    deriv (fun u ↦ exp (u / m) * (1 - exp (-u))) 0 = 1 := by
  have hder : HasDerivAt (fun u ↦ exp (u / m) * (1 - exp (-u))) _ 0 :=
    ((hasDerivAt_id' _).div_const m).exp.fun_mul ((hasDerivAt_id' _).fun_neg.exp.const_sub 1)
  rw [hder.deriv]
  norm_num

/-- For the unpinned interface at fixed temperature, the derivative of qV_oc/k_BT with respect to ln a is −(k·a/b)·(1 + ln(q1·a)). -/
theorem open_circuit_voltage_slope_in_log_acceptor_density (a b k q1 : ℝ) (ha : 0 < a) (hb : 0 < b) (hk : 0 < k) (hq1 : 0 < q1) :
    a * deriv (fun a ↦ log (a * b) - (1 + k * a / b) * log (q1 * a)) a = (-(k * a / b)) * (1 + log (q1 * a)) := by
  have hder : HasDerivAt (fun a ↦ log (a * b) - (1 + k * a / b) * log (q1 * a)) _ a :=
    (((hasDerivAt_id' _).mul_const b).log (by positivity)).fun_sub (((((hasDerivAt_id' _).const_mul k).div_const b).const_add 1).fun_mul (((hasDerivAt_id' _).const_mul q1).log (by positivity)))
  rw [hder.deriv]
  field_simp
  ring

/-- For the unpinned interface at fixed temperature, the derivative of qV_oc/k_BT with respect to ln b is 1 + (k·a/b)·ln(q1·a). -/
theorem open_circuit_voltage_slope_in_log_donor_density (a b k q1 : ℝ) (ha : 0 < a) (hb : 0 < b) (hk : 0 < k) (hq1 : 0 < q1) :
    b * deriv (fun b ↦ log (a * b) - (1 + k * a / b) * log (q1 * a)) b = 1 + k * a / b * log (q1 * a) := by
  have hder : HasDerivAt (fun b ↦ log (a * b) - (1 + k * a / b) * log (q1 * a)) _ b :=
    (((hasDerivAt_id' _).const_mul a).log (by positivity)).fun_sub ((((hasDerivAt_const _ (k * a)).fun_div (hasDerivAt_id' _) (by positivity)).const_add 1).mul_const (log (q1 * a)))
  rw [hder.deriv]
  field_simp
  ring

/-- For g ≠ 1, the logarithm of the electron-to-hole capture rate ratio is zero when the total band bending divided by k_BT is (g + 1)/(g − 1)·ln(b/a). -/
theorem log_capture_rate_ratio_vanishes_at_crossover (a b g : ℝ) (ha : 0 < a) (hb : 0 < b) (hg : 0 < g) (hne : g - 1 ≠ 0) :
    log (b / a) + (1 - g) / (1 + g) * ((g + 1) / (g - 1) * log (b / a)) = 0 := by
  field_simp
  ring

/-- For the pinned interface, the tangent to qV_oc as a function of t meets the t = 0 axis at e0 + 3t/2, where t on the right is the thermal energy at the point of tangency. -/
theorem pinned_open_circuit_voltage_tangent_intercept (t k e0 : ℝ) (ht : 0 < t) (hk : 0 < k) (he0 : 0 < e0) :
    e0 - t * log (k * (√t) ^ 3) - t * deriv (fun t ↦ e0 - t * log (k * (√t) ^ 3)) t = e0 + 3 * t / 2 := by
  have hder : HasDerivAt (fun t ↦ e0 - t * log (k * (√t) ^ 3)) _ t :=
    ((hasDerivAt_id' _).fun_mul (((((hasDerivAt_id' _).sqrt (by positivity)).fun_pow 3).const_mul k).log (by positivity))).const_sub e0
  rw [hder.deriv]
  grind

end InterfaceRecombinationAtACdsHeterojunction
